import Mathlib

/-!
# Temperature-gradient zone melting: face speed and a thickness bound

A flat gallium-rich liquid zone in silicon moves toward the hot side. Position x runs toward the hot side from the zone's initial mid-plane. The premises are constant diffusivity D of silicon in the liquid, a fixed uniform temperature gradient G, no stirring, no gallium in the solid, no volume change on dissolution, faces in equilibrium, and a linear liquidus with slope m (silicon concentration per temperature). S is the number of silicon atoms per volume in the solid, and rS is that in the liquid at x = 0. The liquid's silicon concentration at x is prof = rS + Gmx. The length Ls = (1 − r)S/(Gm) is the distance from x = 0 to where this profile would reach S. The silicon balance at a face moving with speed v is (S − prof)v = D·d(prof)/dx.
-/

open Real

namespace TemperatureGradientZoneMeltingFaceSpeed

/-- For the linear concentration profile and a face at x > 0 with x ≠ Ls, the speed given by the silicon balance, D·(d(prof)/dx)/(S − prof), equals D/(Ls − x). -/
theorem face_speed_eq_diffusivity_div_remaining_length (x D G m S r Ls prof : ℝ) (hx : 0 < x) (hD : 0 < D) (hG : 0 < G) (hm : 0 < m)
    (hS : 0 < S) (hr : 0 < r) (hne : S - prof ≠ 0) (hne1 : Ls - x ≠ 0)
    (eLs : Ls = (1 - r) * S / (G * m)) (eprof : prof = r * S + G * m * x) :
    D * deriv (fun x ↦ r * S + G * m * x) x / (S - prof) = D / (Ls - x) := by
  subst eprof eLs
  have hder : HasDerivAt (fun x ↦ r * S + G * m * x) _ x :=
    ((hasDerivAt_id' _).const_mul (G * m)).const_add (r * S)
  rw [hder.deriv]
  field_simp
  ring

/-- For r ≠ 1, the zone thickness 2rS/(Gm), at which the linear profile gives zero silicon concentration at the cold face, equals 2r·Ls/(1 − r). -/
theorem cold_face_thickness_bound_in_terms_of_liquidus_length (G m S r Ls : ℝ) (hG : 0 < G) (hm : 0 < m) (hS : 0 < S) (hr : 0 < r) (hne : 1 - r ≠ 0)
    (eLs : Ls = (1 - r) * S / (G * m)) :
    2 * r * S / (G * m) = 2 * r * Ls / (1 - r) := by
  subst eLs
  field_simp

end TemperatureGradientZoneMeltingFaceSpeed
